import Mathlib

/-!
# Permittivity difference of a layer with elliptical holes

Long, straight elliptical holes stand in a host on a square lattice. Their semi-axes are sa along x and sb along y. Host and filling have the real, positive, isotropic relative permittivities eh and ei. Hole and pitch are small compared with the wavelength, so the in-plane field is treated as quasi-static.

For a single hole, F0 is the uniform applied field along x, and th is the parameter of the wall points x = sa·cos th, y = sb·sin th. The ellipticity is q = (sa − sb)/(sa + sb), and f is the area fraction of the holes. The effective relative permittivities of the layer for fields along x and y are ex and ey, taken to first order in f.
-/

open Real

namespace PermittivityDifferenceOfALayerWith

/-- At the wall of a single hole, the outer potential, made up of the applied field's part and the hole's response, equals the potential of a uniform inner field F0·eh·(sa + sb)/(eh·sa + ei·sb). -/
theorem potential_continuous_at_hole_wall (sa sb eh ei F0 th : ℝ) (hsa : 0 < sa) (hsb : 0 < sb) (heh : 0 < eh) (hei : 0 < ei)
    (hF0 : 0 < F0) (hth : 0 < th) :
    (-F0) * ((sa + sb) / 2 * (1 + (sa - sb) / (sa + sb) / 1) * cos th) - (F0 * eh * (sa + sb) / (eh * sa + ei * sb) - F0) * sa * cos th / 1 = (-(F0 * eh * (sa + sb) / (eh * sa + ei * sb))) * ((sa + sb) / 2 * (1 + (sa - sb) / (sa + sb) / 1) * cos th) := by
  field_simp
  ring

/-- With the semi-axes written as 1 + q and 1 − q in units of their mean, the ratio of the inner field to the applied field along x is 2·eh/(eh + ei − q·(ei − eh)). -/
theorem inner_to_applied_field_ratio_from_ellipticity (eh ei F0 q : ℝ) (heh : 0 < eh) (hei : 0 < ei) (hF0 : 0 < F0) (hq : 0 < q)
    (hne : eh * (1 + q) + ei * (1 - q) ≠ 0) (hne1 : eh + ei - q * (ei - eh) ≠ 0) :
    F0 * eh * (1 + q + (1 - q)) / (eh * (1 + q) + ei * (1 - q)) / F0 = 2 * eh / (eh + ei - q * (ei - eh)) := by
  grind

/-- The expressions for ex and ey to first order in the area fraction differ by 4·f·q·eh·(ei − eh)²/((eh + ei)² − q²·(ei − eh)²). -/
theorem permittivity_difference_of_dilute_layer (eh ei f q ex ey : ℝ) (heh : 0 < eh) (hei : 0 < ei) (hf : 0 < f) (hq : 0 < q)
    (hne : eh + ei - q * (ei - eh) ≠ 0) (hne1 : eh + ei + q * (ei - eh) ≠ 0)
    (hne2 : (eh + ei) ^ 2 - q ^ 2 * (ei - eh) ^ 2 ≠ 0)
    (eex : ex = eh + f * (ei - eh) * 2 * eh / (eh + ei - q * (ei - eh)))
    (eey : ey = eh + f * (ei - eh) * 2 * eh / (eh + ei + q * (ei - eh))) :
    ex - ey = 4 * f * q * eh * (ei - eh) ^ 2 / ((eh + ei) ^ 2 - q ^ 2 * (ei - eh) ^ 2) := by
  subst eey eex
  grind

end PermittivityDifferenceOfALayerWith
